import Mathlib

/-!
# A transmon in a long multimode resonator: the cotangent derivative and the first echo

An initially excited two-level transmon couples to an empty, lossless resonator with an infinite ladder of modes of energy nε. The coupling has rotating-wave form, with equal matrix element v for every mode.

In the first theorem, x = E/ε is an energy in units of the mode spacing. The symmetric mode sum Σ 1/(x − n) equals π·cot(πx); its negative derivative enters the normalisation of the eigenstates.

In the second, t is time, Tt = 2πħ/ε is the round-trip time, and ga = 2πv²/(ħε) is the initial decay rate of the excitation probability. The coefficient la = ga/2 + iE₀/ħ, with E₀ the transmon level, is taken real, which corresponds to E₀ = 0 (tuning onto a mode). The excited-state amplitude is exp(−la·t) before Tt and gains the echo −ga·(t − Tt)·exp(−la·(t − Tt)) between Tt and 2·Tt.
-/

open Real

namespace ATransmonInALongMultimode

/-- For a positive reduced energy x that is not a mode energy (sin(πx) ≠ 0), minus the derivative of π·cot(πx) with respect to x equals π²·(1 + cot²(πx)). -/
theorem neg_deriv_pi_cot_eq_pi_sq_mul_one_add_cot_sq (x : ℝ) (hx : 0 < x) (hne : sin (π * x) ≠ 0) :
    -deriv (fun x ↦ π * cos (π * x) / sin (π * x)) x = π ^ 2 * (1 + (cos (π * x) / sin (π * x)) ^ 2) := by
  have hder : HasDerivAt (fun x ↦ π * cos (π * x) / sin (π * x)) _ x :=
    (((hasDerivAt_id' _).const_mul π).cos.const_mul π).fun_div ((hasDerivAt_id' _).const_mul π).sin hne
  rw [hder.deriv]
  field_simp
  ring

/-- For real, positive ga, la, t and Tt, the amplitude with its first echo, a(t) = exp(−la·t) − ga·(t − Tt)·exp(−la·(t − Tt)), has the time derivative −la·a(t) − ga·exp(−la·(t − Tt)). The last term is −ga times the initial decay delayed by one round trip. -/
theorem first_echo_amplitude_satisfies_delay_equation (ga la t Tt : ℝ) (hga : 0 < ga) (hla : 0 < la) (ht : 0 < t) (hTt : 0 < Tt) :
    deriv (fun t ↦ exp ((-la) * t) - ga * (t - Tt) * exp ((-la) * (t - Tt))) t = (-la) * (exp ((-la) * t) - ga * (t - Tt) * exp ((-la) * (t - Tt))) - ga * exp ((-la) * (t - Tt)) := by
  have hder : HasDerivAt (fun t ↦ exp ((-la) * t) - ga * (t - Tt) * exp ((-la) * (t - Tt))) _ t :=
    ((hasDerivAt_id' _).const_mul (-la)).exp.fun_sub ((((hasDerivAt_id' _).sub_const Tt).const_mul ga).fun_mul (((hasDerivAt_id' _).sub_const Tt).const_mul (-la)).exp)
  rw [hder.deriv]
  ring

end ATransmonInALongMultimode
